import Mathlib

/-!
# Threshold exponent for tunnelling into a localised level

Electrons tunnel from an emitter into an empty localised level. Once filled, the level repels the emitter electrons and expels qⱼ of them (on average, as a fraction of one electron) from emitter channel j. The tunnelling electron itself leaves channel 0. To lowest order in the emitter coupling, at zero temperature and for a sharp level, the current just above threshold varies as E^(−γ), where E is the emitter Fermi energy minus the level energy, small against the band cutoff. The exponent is taken as γ = 1 − (1 − q₀)² − ∑qⱼ², with the sum over all channels except 0.

In the first theorem, n is the number of equal channels that together screen one full electron charge, so that each qⱼ is 1/n. In the second, x is the common value of qⱼ for two equal channels, whether or not the screening is complete.
-/

open Real

namespace ThresholdExponentForTunnellingIntoA

/-- For n equal channels that together screen one electron charge, the threshold exponent γ equals 1/n. -/
theorem exponent_of_equal_fully_screening_channels (n : ℝ) (hn : 0 < n) :
    1 - (1 - 1 / n) ^ 2 - (n - 1) / n ^ 2 = 1 / n := by
  field_simp
  ring

/-- For two equal channels that each lose x electrons, the threshold exponent γ = 2x − 2x² equals 1/2 minus twice the squared deviation of x from 1/2. -/
theorem two_channel_exponent_eq_half_sub_square (x : ℝ) (hx : 0 < x) :
    2 * x - 2 * x ^ 2 = 1 / 2 - 2 * (x - 1 / 2) ^ 2 := by
  ring

end ThresholdExponentForTunnellingIntoA
